import Mathlib

/-!
# Group index and fringe rate of a transparent film with index n = A + B/λ²

A transparent film of thickness d reflects light at normal incidence. Its reflectance spectrum shows fringes of the form cos(2πd·u + ψ), where u = 2n/λ, n is the refractive index, λ is the vacuum wavelength and ψ is a constant offset. The group index is n_g = n − λ·dn/dλ. The quantity n_g/λ² sets how fast the fringe phase changes with wavelength, and so how finely the spectrum must be sampled.

The film is modelled as an oxide with the index n = A + B/λ². In the theorems, x is the vacuum wavelength λ, Ac is the constant term A, and Bc is the coefficient B of 1/λ². All three are taken to be positive, and every derivative is with respect to x.
-/

open Real

namespace GroupIndexAndFringeRateOf

/-- For the index n = A + B/λ², the group index n − λ·dn/dλ equals A + 3B/λ². -/
theorem group_index_of_model_oxide (x Ac Bc : ℝ) (hx : 0 < x) (hAc : 0 < Ac) (hBc : 0 < Bc) :
    Ac + Bc / x ^ 2 - x * deriv (fun x ↦ Ac + Bc / x ^ 2) x = Ac + 3 * Bc / x ^ 2 := by
  have hder : HasDerivAt (fun x ↦ Ac + Bc / x ^ 2) _ x :=
    ((hasDerivAt_const _ Bc).fun_div ((hasDerivAt_id' _).fun_pow 2) (by positivity)).const_add Ac
  rw [hder.deriv]
  field_simp
  ring

/-- For the index n = A + B/λ², the derivative of u = 2n/λ with respect to wavelength is −2n_g/λ², where n_g = A + 3B/λ². -/
theorem deriv_fringe_coordinate_eq_neg_two_group_index_div_wavelength_sq (x Ac Bc : ℝ) (hx : 0 < x) (hAc : 0 < Ac) (hBc : 0 < Bc) :
    deriv (fun x ↦ 2 * (Ac + Bc / x ^ 2) / x) x = (-2) * (Ac + 3 * Bc / x ^ 2) / x ^ 2 := by
  have hder : HasDerivAt (fun x ↦ 2 * (Ac + Bc / x ^ 2) / x) _ x :=
    ((((hasDerivAt_const _ Bc).fun_div ((hasDerivAt_id' _).fun_pow 2) (by positivity)).const_add Ac).const_mul 2).fun_div (hasDerivAt_id' _) (by positivity)
  rw [hder.deriv]
  field_simp
  ring

/-- For the group index n_g = A + 3B/λ², the derivative of n_g/λ² with respect to wavelength is −(2A/λ³ + 12B/λ⁵). -/
theorem deriv_group_index_div_wavelength_sq (x Ac Bc : ℝ) (hx : 0 < x) (hAc : 0 < Ac) (hBc : 0 < Bc) :
    deriv (fun x ↦ (Ac + 3 * Bc / x ^ 2) / x ^ 2) x = -(2 * Ac / x ^ 3 + 12 * Bc / x ^ 5) := by
  have hder : HasDerivAt (fun x ↦ (Ac + 3 * Bc / x ^ 2) / x ^ 2) _ x :=
    (((hasDerivAt_const _ (3 * Bc)).fun_div ((hasDerivAt_id' _).fun_pow 2) (by positivity)).const_add Ac).fun_div ((hasDerivAt_id' _).fun_pow 2) (by positivity)
  rw [hder.deriv]
  field_simp
  ring

end GroupIndexAndFringeRateOf
